import Mathlib

/-!
# Sensitivity of the inferred work function separation and grain probability in a two-orientation TaN gate

Each grain of a transistor's TaN gate independently has the higher work function Φ_H, with probability p, or the lower Φ_L. All devices share one grain map, and the threshold voltage is taken as a constant plus the area-averaged work function over e. Write D = (Φ_H − Φ_L)/e.

In the theorems, x is the threshold of an all-Φ_H gate minus the mean threshold, v is the threshold variance, and sg is the sum of the grains' squared area fractions; all three are positive. The model gives x = (1−p)D and v = D²p(1−p)·sg. Solving these yields the inferred separation D, called Df = x + v/(sg·x), and the inferred probability p, called pf = v/(v + sg·x²). Each derivative is taken with respect to one of x, v and sg, holding the other two fixed.
-/

open Real

namespace SensitivityOfTheInferredWorkFunction

/-- The derivative of the inferred separation with respect to the mean threshold offset x is (1 − 2pf)/(1 − pf). -/
theorem separation_deriv_mean_threshold_offset (x v sg pf : ℝ) (hx : 0 < x) (hv : 0 < v) (hsg : 0 < sg) (hne : 1 - pf ≠ 0)
    (epf : pf = v / (v + sg * x ^ 2)) :
    deriv (fun x ↦ x + v / (sg * x)) x = (1 - 2 * pf) / (1 - pf) := by
  subst epf
  have hder : HasDerivAt (fun x ↦ x + v / (sg * x)) _ x :=
    (hasDerivAt_id' _).fun_add ((hasDerivAt_const _ v).fun_div ((hasDerivAt_id' _).const_mul sg) (by positivity))
  rw [hder.deriv]
  field_simp
  ring

/-- The threshold variance v times the derivative of the inferred separation with respect to v equals pf·Df. -/
theorem separation_sensitivity_to_variance (x v sg Df pf : ℝ) (hx : 0 < x) (hv : 0 < v) (hsg : 0 < sg) (eDf : Df = x + v / (sg * x))
    (epf : pf = v / (v + sg * x ^ 2)) :
    v * deriv (fun v ↦ x + v / (sg * x)) v = pf * Df := by
  subst epf eDf
  have hder : HasDerivAt (fun v ↦ x + v / (sg * x)) _ v :=
    ((hasDerivAt_id' _).div_const (sg * x)).const_add x
  rw [hder.deriv]
  field_simp
  ring

/-- The sum of squared area fractions sg times the derivative of the inferred separation with respect to sg equals −pf·Df. -/
theorem separation_sensitivity_to_squared_area_fractions (x v sg Df pf : ℝ) (hx : 0 < x) (hv : 0 < v) (hsg : 0 < sg) (eDf : Df = x + v / (sg * x))
    (epf : pf = v / (v + sg * x ^ 2)) :
    sg * deriv (fun sg ↦ x + v / (sg * x)) sg = (-pf) * Df := by
  subst epf eDf
  have hder : HasDerivAt (fun sg ↦ x + v / (sg * x)) _ sg :=
    ((hasDerivAt_const _ v).fun_div ((hasDerivAt_id' _).mul_const x) (by positivity)).const_add x
  rw [hder.deriv]
  field_simp
  ring

/-- The threshold variance v times the derivative of the inferred probability with respect to v equals pf(1 − pf). -/
theorem probability_sensitivity_to_variance (x v sg pf : ℝ) (hx : 0 < x) (hv : 0 < v) (hsg : 0 < sg)
    (epf : pf = v / (v + sg * x ^ 2)) :
    v * deriv (fun v ↦ v / (v + sg * x ^ 2)) v = pf * (1 - pf) := by
  subst epf
  have hder : HasDerivAt (fun v ↦ v / (v + sg * x ^ 2)) _ v :=
    (hasDerivAt_id' _).fun_div ((hasDerivAt_id' _).add_const (sg * x ^ 2)) (by positivity)
  rw [hder.deriv]
  field_simp

/-- The sum of squared area fractions sg times the derivative of the inferred probability with respect to sg equals −pf(1 − pf). -/
theorem probability_sensitivity_to_squared_area_fractions (x v sg pf : ℝ) (hx : 0 < x) (hv : 0 < v) (hsg : 0 < sg)
    (epf : pf = v / (v + sg * x ^ 2)) :
    sg * deriv (fun sg ↦ v / (v + sg * x ^ 2)) sg = (-pf) * (1 - pf) := by
  subst epf
  have hder : HasDerivAt (fun sg ↦ v / (v + sg * x ^ 2)) _ sg :=
    (hasDerivAt_const _ v).fun_div (((hasDerivAt_id' _).mul_const (x ^ 2)).const_add v) (by positivity)
  rw [hder.deriv]
  field_simp
  ring

/-- The mean threshold offset x times the derivative of the inferred probability with respect to x equals −2pf(1 − pf). -/
theorem probability_sensitivity_to_mean_threshold_offset (x v sg pf : ℝ) (hx : 0 < x) (hv : 0 < v) (hsg : 0 < sg)
    (epf : pf = v / (v + sg * x ^ 2)) :
    x * deriv (fun x ↦ v / (v + sg * x ^ 2)) x = (-2) * pf * (1 - pf) := by
  subst epf
  have hder : HasDerivAt (fun x ↦ v / (v + sg * x ^ 2)) _ x :=
    (hasDerivAt_const _ v).fun_div ((((hasDerivAt_id' _).fun_pow 2).const_mul sg).const_add v) (by positivity)
  rw [hder.deriv]
  field_simp
  ring

end SensitivityOfTheInferredWorkFunction
